import Mathlib

/-!
# Electron occupancy of a single-orbital donor with on-site repulsion

A donor centre has one spatial orbital that holds zero, one or two electrons (D⁺, D⁰, D⁻). Without a magnetic field, an electron of either spin has energy ε, and two electrons together have energy 2ε + U, where U is their repulsion. Excited orbitals are left out, and different centres do not interact. The centre is in equilibrium with an electron reservoir at temperature T and Fermi level E_F; k is Boltzmann's constant.

In the theorems, x = exp((E_F − ε)/kT) and u = exp(−U/kT). The empty state, the two one-electron states and the two-electron state have the grand canonical weights 1, x, x and x²u. Their sum is the grand partition function Z, and nbar is the mean number of electrons on the centre.
-/

open Real

namespace ElectronOccupancyOfASingleOrbital

/-- The mean electron number equals x times the derivative of the logarithm of the grand partition function with respect to x, taken at fixed u. -/
theorem mean_occupancy_eq_x_mul_deriv_log_partition_function (x u Z nbar : ℝ) (hx : 0 < x) (hu : 0 < u) (eZ : Z = 1 + 2 * x + x ^ 2 * u)
    (enbar : nbar = 2 * (x + x ^ 2 * u) / Z) :
    x * deriv (fun x ↦ log (1 + 2 * x + x ^ 2 * u)) x = nbar := by
  subst enbar eZ
  have hder : HasDerivAt (fun x ↦ log (1 + 2 * x + x ^ 2 * u)) _ x :=
    ((((hasDerivAt_id' _).const_mul 2).const_add 1).fun_add (((hasDerivAt_id' _).fun_pow 2).mul_const u)).log (by positivity)
  rw [hder.deriv]
  ring

/-- Without repulsion (u = 1), the mean electron number is 2x/(1 + x), which is twice the Fermi function. -/
theorem mean_occupancy_without_repulsion (x : ℝ) (hx : 0 < x) :
    2 * (x + x ^ 2 * 1) / (1 + 2 * x + x ^ 2 * 1) = 2 * x / (1 + x) := by
  field_simp
  ring

/-- At x = 1/√u, that is at E_F = ε + U/2, the centre holds one electron on average. -/
theorem mean_occupancy_eq_one_at_midpoint (u : ℝ) (hu : 0 < u) :
    2 * (1 / √u + (1 / √u) ^ 2 * u) / (1 + 2 * (1 / √u) + (1 / √u) ^ 2 * u) = 1 := by
  grind

/-- Replacing x by 1/(ux), which reflects the Fermi level about ε + U/2, changes the mean electron number from nbar to 2 − nbar. -/
theorem mean_occupancy_reflection_symmetry (x u Z nbar : ℝ) (hx : 0 < x) (hu : 0 < u) (eZ : Z = 1 + 2 * x + x ^ 2 * u)
    (enbar : nbar = 2 * (x + x ^ 2 * u) / Z) :
    2 * (1 / (u * x) + (1 / (u * x)) ^ 2 * u) / (1 + 2 * (1 / (u * x)) + (1 / (u * x)) ^ 2 * u) = 2 - nbar := by
  subst enbar eZ
  field_simp
  ring

/-- At x = 1/√u, that is at E_F = ε + U/2, the probability that the centre is singly occupied (D⁰) is 1/(1 + √u). -/
theorem neutral_fraction_at_midpoint (u : ℝ) (hu : 0 < u) :
    2 * (1 / √u) / (1 + 2 * (1 / √u) + (1 / √u) ^ 2 * u) = 1 / (1 + √u) := by
  grind

end ElectronOccupancyOfASingleOrbital
